import Mathlib

/-!
# Latch-up of a floating-body transistor by avalanche feedback

A floating-body transistor acts as an npn transistor without base contact. At fixed reverse bias V, its drain junction is assumed to multiply electron current by m = 1/[1−(V/V_B)ⁿ], with breakdown voltage V_B and n > 0. The channel current i0 is constant. The neutral body stores charge Q = tt·j, where tt is the transit time and j the electron current it delivers to the junction, initially j0; t is time. Holes obey dQ/dt = (m−1)(j+i0) − Q/τ_r, with lifetime τ_r = β·tt. Here β = a/(1−a) is the common-emitter gain and a the common-base gain. The growth rate (a·m−1)/(a·tt) is g. With latch-up voltage V_L = V_B(1−a)^(1/n) and y = (V/V_L)ⁿ, the multiplication is m = 1/[1−(1−a)y]. An extended model adds a hole loss √(ik·j), where ik is a constant current and a becomes the high-current gain. All variables are positive.
-/

open Real

namespace LatchUpOfAFloatingBody

/-- With stored charge Q = tt·j and lifetime τ_r = tt·a/(1 − a), the avalanche supply of holes minus their recombination equals (m − 1/a)j + (m − 1)i0. -/
theorem hole_balance_in_terms_of_current (a m tt i0 j : ℝ) (ha : 0 < a) (hm : 0 < m) (htt : 0 < tt) (hi0 : 0 < i0) (hj : 0 < j)
    (hne : tt * a / (1 - a) ≠ 0) (hne1 : 1 - a ≠ 0) :
    (m - 1) * (tt * j / tt + i0) - tt * j / (tt * a / (1 - a)) = (m - 1 / a) * j + (m - 1) * i0 := by
  field_simp
  ring

/-- The rate of change of the current, [(m − 1/a)j + (m − 1)i0]/tt, has derivative (a·m − 1)/(a·tt) with respect to j. -/
theorem growth_rate_from_rate_equation (a m tt i0 j : ℝ) (ha : 0 < a) (hm : 0 < m) (htt : 0 < tt) (hi0 : 0 < i0) (hj : 0 < j) :
    deriv (fun j ↦ ((m - 1 / a) * j + (m - 1) * i0) / tt) j = (a * m - 1) / (a * tt) := by
  have hder : HasDerivAt (fun j ↦ ((m - 1 / a) * j + (m - 1) * i0) / tt) _ j :=
    (((hasDerivAt_id' _).const_mul (m - 1 / a)).add_const ((m - 1) * i0)).div_const tt
  rw [hder.deriv]
  field_simp

/-- For a positive growth rate g, the current j(t) = j0·exp(g·t) + (m − 1)i0[exp(g·t) − 1]/(g·tt) satisfies tt·dj/dt = g·tt·j + (m − 1)i0 at every time t > 0. -/
theorem exponential_current_solves_rate_equation (m t tt i0 j0 g : ℝ) (hm : 0 < m) (ht : 0 < t) (htt : 0 < tt) (hi0 : 0 < i0)
    (hj0 : 0 < j0) (hg : 0 < g) :
    tt * deriv (fun t ↦ j0 * exp (g * t) + (m - 1) * i0 * (exp (g * t) - 1) / (g * tt)) t = g * tt * (j0 * exp (g * t) + (m - 1) * i0 * (exp (g * t) - 1) / (g * tt)) + (m - 1) * i0 := by
  have hder : HasDerivAt (fun t ↦ j0 * exp (g * t) + (m - 1) * i0 * (exp (g * t) - 1) / (g * tt)) _ t :=
    (((hasDerivAt_id' _).const_mul g).exp.const_mul j0).fun_add (((((hasDerivAt_id' _).const_mul g).exp.sub_const 1).const_mul ((m - 1) * i0)).div_const (g * tt))
  rw [hder.deriv]
  field_simp
  ring

/-- For a ≠ 1, the loop gains β(m − 1) and a·m are related by (1 − a)[β(m − 1) − 1] = a·m − 1. -/
theorem relation_between_loop_gains (a m : ℝ) (ha : 0 < a) (hm : 0 < m) (hne : 1 - a ≠ 0) :
    (1 - a) * (a / (1 - a) * (m - 1) - 1) = a * m - 1 := by
  field_simp
  ring

/-- With m = 1/[1 − (1 − a)y] and the steady current j = a(m − 1)i0/(1 − a·m), the drain current m(j + i0) equals i0/(1 − y), provided the denominators are nonzero. -/
theorem steady_drain_current_in_terms_of_latch_up_voltage (a y i0 : ℝ) (ha : 0 < a) (hy : 0 < y) (hi0 : 0 < i0) (hne : 1 - (1 - a) * y ≠ 0)
    (hne1 : 1 - a * (1 / (1 - (1 - a) * y)) ≠ 0) (hne2 : 1 - y ≠ 0) :
    1 / (1 - (1 - a) * y) * (a * (1 / (1 - (1 - a) * y) - 1) * i0 / (1 - a * (1 / (1 - (1 - a) * y))) + i0) = i0 / (1 - y) := by
  grind

/-- With m = 1/[1 − (1 − a)y], the growth rate (a·m − 1)/(a·tt) equals m(y − 1)/τ_r, provided the denominators are nonzero. -/
theorem growth_rate_in_terms_of_latch_up_voltage (a y tt : ℝ) (ha : 0 < a) (hy : 0 < y) (htt : 0 < tt) (hne : 1 - (1 - a) * y ≠ 0)
    (hne1 : (1 - (1 - a) * y) * (tt * a / (1 - a)) ≠ 0) (hne2 : 1 - a ≠ 0) :
    (a * (1 / (1 - (1 - a) * y)) - 1) / (a * tt) = (y - 1) / ((1 - (1 - a) * y) * (tt * a / (1 - a))) := by
  field_simp
  ring

/-- For a·m ≠ 1, the emitter current I_E = (m − 1)i0/(1 − a·m) makes the source current I_E + i0 equal to the drain current m(a·I_E + i0). -/
theorem emitter_current_balances_source_and_drain (a m i0 : ℝ) (ha : 0 < a) (hm : 0 < m) (hi0 : 0 < i0) (hne : 1 - a * m ≠ 0) :
    (m - 1) * i0 / (1 - a * m) + i0 = m * (a * (m - 1) * i0 / (1 - a * m) + i0) := by
  grind

/-- With the additional hole loss, the net supply of holes (m − 1/a)j − √(ik·j) + (m − 1)i0 equals (j + i0)(m − M_s), where M_s = 1 + [j(1 − a)/a + √(ik·j)]/(j + i0) is the multiplication that makes j stationary. -/
theorem hole_balance_with_extra_loss_factorizes (a m i0 j ik : ℝ) (ha : 0 < a) (hm : 0 < m) (hi0 : 0 < i0) (hj : 0 < j) (hik : 0 < ik) :
    (j + i0) * (m - 1 - (j * (1 - a) / a + √(ik * j)) / (j + i0)) = (m - 1 / a) * j - √(ik * j) + (m - 1) * i0 := by
  field_simp
  ring

end LatchUpOfAFloatingBody
